import Mathlib

/-!
# Dispersion force between a sphere and a half-space

A sphere of radius R hangs above a flat half-space, and D is the smallest gap between them. Each pair of sites, one in each body, contributes the energy −C/r⁶ at distance r, with C > 0. Pair energies add, retardation is left out, and both bodies are rigid with uniform site densities ρ₁ and ρ₂. The Hamaker constant is H = π²Cρ₁ρ₂.

Under these premises the force on the sphere is −2HR³/(3D²(D + 2R)²), where the negative sign means attraction. The Derjaguin rule gives −HR/(6D²) instead. With x = D/R, the ratio of the sphere force to the Derjaguin force is 1/(1 + x/2)², and 1 − x is its first-order approximation for small x.
-/

open Real

namespace DispersionForceBetweenASphereAnd

/-- For x = D/R > 0, the ratio of the sphere force to the Derjaguin force, 1/(1 + x/2)², exceeds its first-order approximation 1 − x by exactly x²(3 + x)/(2 + x)². -/
theorem force_ratio_sub_first_order_approx (x : ℝ) (hx : 0 < x) :
    1 / (1 + x / 2) ^ 2 - (1 - x) = x ^ 2 * (3 + x) / (2 + x) ^ 2 := by
  field_simp
  ring

/-- The derivative of the sphere force with respect to the gap D is the Derjaguin force gradient HR/(3D³) multiplied by (1 + D/R)/(1 + D/(2R))³. -/
theorem deriv_sphere_force_wrt_gap (R D H : ℝ) (hR : 0 < R) (hD : 0 < D) (hH : 0 < H) :
    deriv (fun D ↦ (-2) * H * R ^ 3 / (3 * D ^ 2 * (D + 2 * R) ^ 2)) D = H * R / (3 * D ^ 3) * (1 + D / R) / (1 + D / (2 * R)) ^ 3 := by
  have hder : HasDerivAt (fun D ↦ (-2) * H * R ^ 3 / (3 * D ^ 2 * (D + 2 * R) ^ 2)) _ D :=
    (hasDerivAt_const _ ((-2) * H * R ^ 3)).fun_div ((((hasDerivAt_id' _).fun_pow 2).const_mul 3).fun_mul (((hasDerivAt_id' _).add_const (2 * R)).fun_pow 2)) (by positivity)
  rw [hder.deriv]
  field_simp
  ring

end DispersionForceBetweenASphereAnd
